import Mathlib

/-!
# Aluminium uptake by a silicon ribbon pulled from a fed meniscus

A silicon ribbon grows at steady state from melt that flows from a well-mixed reservoir through a slot and a meniscus in series. Speed and concentration are uniform over each cross-section, and melt and crystal have equal, constant density. The aluminium is dilute; none crosses the side boundaries of the melt or diffuses in the crystal.

In one section, z is the distance from its entrance towards the crystal, va the melt speed, dd the diffusion coefficient in the melt, cin the aluminium concentration at the entrance, conc that at z, and cso that in the crystal. Concentrations are mass per volume.

For the whole path, pp is the sum over the sections of speed times length, divided by dd. The interface segregation coefficient kk is the crystal concentration divided by the melt concentration at the interface; the effective coefficient kp is the crystal concentration divided by the reservoir concentration.
-/

open Real

namespace AluminiumUptakeByASiliconRibbon

/-- For the exponential concentration profile in a section, the aluminium flux by flow and diffusion together equals the melt speed times the concentration in the crystal. -/
theorem exponential_profile_satisfies_steady_flux_balance (z va dd cin cso conc : ℝ) (hz : 0 < z) (hva : 0 < va) (hdd : 0 < dd) (hcin : 0 < cin)
    (hcso : 0 < cso) (econc : conc = cso + (cin - cso) * exp (va * z / dd)) :
    va * conc - dd * deriv (fun z ↦ cso + (cin - cso) * exp (va * z / dd)) z = va * cso := by
  subst econc
  have hder : HasDerivAt (fun z ↦ cso + (cin - cso) * exp (va * z / dd)) _ z :=
    ((((hasDerivAt_id' _).const_mul va).div_const dd).exp.const_mul (cin - cso)).const_add cso
  rw [hder.deriv]
  field_simp
  ring

/-- The derivative of the effective segregation coefficient with respect to the exponent pp, at constant interface coefficient, is kp(1 − kp). -/
theorem deriv_effective_segregation_coefficient (pp kk kp : ℝ) (hpp : 0 < pp) (hkk : 0 < kk) (hne : kk + (1 - kk) * exp (-pp) ≠ 0)
    (ekp : kp = kk / (kk + (1 - kk) * exp (-pp))) :
    deriv (fun pp ↦ kk / (kk + (1 - kk) * exp (-pp))) pp = kp * (1 - kp) := by
  subst ekp
  have hder : HasDerivAt (fun pp ↦ kk / (kk + (1 - kk) * exp (-pp))) _ pp :=
    (hasDerivAt_const _ kk).fun_div (((hasDerivAt_id' _).fun_neg.exp.const_mul (1 - kk)).const_add kk) hne
  rw [hder.deriv]
  field_simp
  ring

end AluminiumUptakeByASiliconRibbon
